import Mathlib

/-!
# Size focusing of ceria shells growing on silica cores

Ceria shells grow on widely separated spherical silica cores, without nucleation or aggregation. Solute arrives by quasi-steady diffusion (diffusivity Dd) and is incorporated by a first-order reaction (rate constant kk on both solids). The common bulk concentration exceeds a size-independent solubility by dc. A particle's radius r grows at the rate v·Dd·dc/(r+l), where v is the solid volume per formula unit and l is the length Dd/kk. With tau = v·Dd·∫dc dt over the growth time, a particle with core radius x reaches the radius √((x+l)²+2·tau)−l.

The relative width σ, initially σ₀, is the standard deviation of the radii divided by their mean. In the theorems on relative width, x is the mean core radius, hh the mean shell thickness and r = x+hh the mean particle radius. To first order in σ₀, σ/σ₀ = x(x+l)/(r(r+l)).
-/

open Real

namespace SizeFocusingOfCeriaShellsGrowing

/-- When the surface concentration exceeds the solubility by Dd·dc/(Dd+kk·r), the diffusive flux to the surface equals the reaction flux, which is kk times this excess. -/
theorem diffusive_flux_equals_reaction_flux (r Dd kk dc : ℝ) (hr : 0 < r) (hDd : 0 < Dd) (hkk : 0 < kk) (hdc : 0 < dc) :
    Dd * (dc - Dd * dc / (Dd + kk * r)) / r = kk * Dd * dc / (Dd + kk * r) := by
  field_simp
  ring

/-- The solute flux kk·Dd·dc/(Dd+kk·r) equals Dd·dc divided by the sum of the radius r and the length Dd/kk. -/
theorem flux_in_terms_of_diffusion_reaction_length (r Dd kk dc : ℝ) (hr : 0 < r) (hDd : 0 < Dd) (hkk : 0 < kk) (hdc : 0 < dc) :
    kk * Dd * dc / (Dd + kk * r) = Dd * dc / (r + Dd / kk) := by
  field_simp
  ring

/-- At fixed x and l, the derivative of the particle radius r = √((x+l)²+2·tau)−l with respect to tau is 1/(r+l). -/
theorem integrated_radius_satisfies_growth_law (x l tau : ℝ) (hx : 0 < x) (hl : 0 < l) (htau : 0 < tau)
    (hne : √((x + l) ^ 2 + 2 * tau) - l + l ≠ 0) :
    deriv (fun tau ↦ √((x + l) ^ 2 + 2 * tau) - l) tau = 1 / (√((x + l) ^ 2 + 2 * tau) - l + l) := by
  have hder : HasDerivAt (fun tau ↦ √((x + l) ^ 2 + 2 * tau) - l) _ tau :=
    ((((hasDerivAt_id' _).const_mul 2).const_add ((x + l) ^ 2)).sqrt (by positivity)).sub_const l
  rw [hder.deriv]
  ring

/-- At fixed tau and l, the derivative of a particle's radius r = √((x+l)²+2·tau)−l with respect to its core radius x is (x+l)/(r+l). -/
theorem derivative_of_particle_radius_with_respect_to_core_radius (x l tau : ℝ) (hx : 0 < x) (hl : 0 < l) (htau : 0 < tau)
    (hne : √((x + l) ^ 2 + 2 * tau) - l + l ≠ 0) :
    deriv (fun x ↦ √((x + l) ^ 2 + 2 * tau) - l) x = (x + l) / (√((x + l) ^ 2 + 2 * tau) - l + l) := by
  have hder : HasDerivAt (fun x ↦ √((x + l) ^ 2 + 2 * tau) - l) _ x :=
    (((((hasDerivAt_id' _).add_const l).fun_pow 2).add_const (2 * tau)).sqrt (by positivity)).sub_const l
  rw [hder.deriv]
  ring

/-- The first-order ratio of final to initial relative width, x/(x+hh) times (x+l)/(x+hh+l), equals the reciprocal of (1+hh/x)(1+hh/(x+l)). -/
theorem relative_width_ratio_in_terms_of_shell_thickness (x l hh : ℝ) (hx : 0 < x) (hl : 0 < l) (hhh : 0 < hh) :
    x / (x + hh) * (x + l) / (x + hh + l) = 1 / ((1 + hh / x) * (1 + hh / (x + l))) := by
  field_simp
  ring

/-- At fixed x and l, the mean radius r times the derivative of ln((x+l)/(r(r+l))) with respect to r equals −1−r/(r+l). The logarithm is ln(σ/(σ₀·x)) for the first-order relative width σ. -/
theorem logarithmic_slope_of_relative_width_with_respect_to_mean_radius (x r l : ℝ) (hx : 0 < x) (hr : 0 < r) (hl : 0 < l) :
    r * deriv (fun r ↦ log ((x + l) / (r * (r + l)))) r = (-1) - r / (r + l) := by
  have hder : HasDerivAt (fun r ↦ log ((x + l) / (r * (r + l)))) _ r :=
    ((hasDerivAt_const _ (x + l)).fun_div ((hasDerivAt_id' _).fun_mul ((hasDerivAt_id' _).add_const l)) (by positivity)).log (by positivity)
  rw [hder.deriv]
  field_simp
  ring

/-- At fixed tau and l, the derivative of a single particle's shell thickness √((x+l)²+2·tau)−l−x with respect to its own core radius x is (x+l)/√((x+l)²+2·tau)−1. -/
theorem derivative_of_shell_thickness_with_respect_to_core_radius (x l tau : ℝ) (hx : 0 < x) (hl : 0 < l) (htau : 0 < tau) :
    deriv (fun x ↦ √((x + l) ^ 2 + 2 * tau) - l - x) x = (x + l) / √((x + l) ^ 2 + 2 * tau) - 1 := by
  have hder : HasDerivAt (fun x ↦ √((x + l) ^ 2 + 2 * tau) - l - x) _ x :=
    ((((((hasDerivAt_id' _).add_const l).fun_pow 2).add_const (2 * tau)).sqrt (by positivity)).sub_const l).fun_sub (hasDerivAt_id' _)
  rw [hder.deriv]
  ring

end SizeFocusingOfCeriaShellsGrowing
